import Mathlib

/-!
# Tungsten CVD in a stirred chamber: WF₆ balance, growth rate and conversion

Tungsten is deposited from WF₆ and H₂ in a perfectly mixed chamber at steady state. The feed is dilute, so inlet and outlet volumetric flows are set equal. WF₆ is consumed only by first-order deposition.

kk is the surface rate constant (a velocity), aa the deposition area, qq the volumetric flow, cc the WF₆ concentration in the feed, Csol that in the chamber and outlet, nn the number of tungsten atoms per film volume, and Gsym the thickness growth rate. D is the Damköhler number kk·aa/qq.

For the temperature dependence, pressure p, total molecular feed Φ and feed composition are fixed. The rate constant is k₀·exp(−e1·b), with b = 1/(k_B·T), activation energy e1 and constant k₀. Then a1 = k₀·aa·p/Φ, and Dab is the Damköhler number at b.
-/

open Real

namespace TungstenCvdInAStirredChamber

/-- The ratio of the growth rate to its value at the feed concentration, 1/(1 + D), equals 1 − D plus the exact remainder D²/(1 + D). -/
theorem kinetic_regime_expansion_with_remainder (D : ℝ) (hD : 0 < D) :
    1 / (1 + D) = 1 - D + D ^ 2 / (1 + D) := by
  field_simp
  ring

/-- The conversion D/(1 + D) equals 1 − 1/D plus the exact remainder 1/(D(1 + D)). -/
theorem supply_regime_conversion_with_remainder (D : ℝ) (hD : 0 < D) :
    D / (1 + D) = 1 - 1 / D + 1 / (D * (1 + D)) := by
  field_simp
  ring

/-- The local exponent of the growth rate in the surface rate constant, with the other parameters fixed, is 1/(1 + kk·aa/qq). -/
theorem growth_rate_exponent_in_rate_constant (kk aa qq cc nn : ℝ) (hkk : 0 < kk) (haa : 0 < aa) (hqq : 0 < qq) (hcc : 0 < cc)
    (hnn : 0 < nn) :
    kk * deriv (fun kk ↦ log (kk * cc / (nn * (1 + kk * aa / qq)))) kk = 1 / (1 + kk * aa / qq) := by
  have hder : HasDerivAt (fun kk ↦ log (kk * cc / (nn * (1 + kk * aa / qq)))) _ kk :=
    (((hasDerivAt_id' _).mul_const cc).fun_div (((((hasDerivAt_id' _).mul_const aa).div_const qq).const_add 1).const_mul nn) (by positivity)).log (by positivity)
  rw [hder.deriv]
  field_simp
  ring

/-- The local exponent of the growth rate in the volumetric flow, at fixed feed concentration and with the other parameters fixed, is the Damköhler number divided by one plus the Damköhler number. -/
theorem growth_rate_exponent_in_flow (kk aa qq cc nn : ℝ) (hkk : 0 < kk) (haa : 0 < aa) (hqq : 0 < qq) (hcc : 0 < cc)
    (hnn : 0 < nn) :
    qq * deriv (fun qq ↦ log (kk * cc / (nn * (1 + kk * aa / qq)))) qq = kk * aa / qq / (1 + kk * aa / qq) := by
  have hder : HasDerivAt (fun qq ↦ log (kk * cc / (nn * (1 + kk * aa / qq)))) _ qq :=
    ((hasDerivAt_const _ (kk * cc)).fun_div ((((hasDerivAt_const _ (kk * aa)).fun_div (hasDerivAt_id' _) (by positivity)).const_add 1).const_mul nn) (by positivity)).log (by positivity)
  rw [hder.deriv]
  field_simp
  ring

/-- The local exponent of the growth rate in the deposition area, with the other parameters fixed, is minus the Damköhler number divided by one plus the Damköhler number. -/
theorem growth_rate_exponent_in_area (kk aa qq cc nn : ℝ) (hkk : 0 < kk) (haa : 0 < aa) (hqq : 0 < qq) (hcc : 0 < cc)
    (hnn : 0 < nn) :
    aa * deriv (fun aa ↦ log (kk * cc / (nn * (1 + kk * aa / qq)))) aa = (-(kk * aa / qq)) / (1 + kk * aa / qq) := by
  have hder : HasDerivAt (fun aa ↦ log (kk * cc / (nn * (1 + kk * aa / qq)))) _ aa :=
    ((hasDerivAt_const _ (kk * cc)).fun_div (((((hasDerivAt_id' _).const_mul kk).div_const qq).const_add 1).const_mul nn) (by positivity)).log (by positivity)
  rw [hder.deriv]
  field_simp
  ring

/-- The apparent activation energy of the conversion Dab/(1 + Dab), defined as minus the derivative of its logarithm with respect to 1/(k_B·T), equals (e1 − k_B·T)/(1 + Dab). -/
theorem apparent_activation_energy_of_conversion (b e1 a1 Dab : ℝ) (hb : 0 < b) (he1 : 0 < e1) (ha1 : 0 < a1)
    (eDab : Dab = a1 * b * exp ((-e1) * b)) :
    -deriv (fun b ↦ log (a1 * b * exp ((-e1) * b) / (1 + a1 * b * exp ((-e1) * b)))) b = (e1 - 1 / b) / (1 + Dab) := by
  subst eDab
  have hder : HasDerivAt (fun b ↦ log (a1 * b * exp ((-e1) * b) / (1 + a1 * b * exp ((-e1) * b)))) _ b :=
    ((((hasDerivAt_id' _).const_mul a1).fun_mul ((hasDerivAt_id' _).const_mul (-e1)).exp).fun_div ((((hasDerivAt_id' _).const_mul a1).fun_mul ((hasDerivAt_id' _).const_mul (-e1)).exp).const_add 1) (by positivity)).log (by positivity)
  rw [hder.deriv]
  field_simp
  ring

end TungstenCvdInAStirredChamber
